import Mathlib

/-!
# Shubnikov–de Haas oscillations: first-harmonic amplitude and mass sensitivity of the temperature ratio

Independent electrons of mass m* in a two-dimensional parabolic subband occupy spin-degenerate Lorentzian Landau levels, with cyclotron frequency ω_c = eB/m*. Scattering is elastic, the Fermi energy is large and fixed, and the quantum lifetime τ_q and transport time τ_tr are temperature independent, with ω_cτ_tr ≫ 1. The resistivity is then the thermal average of the squared density of states, both relative to their zero-field values.

In the theorems, q = exp(−π/(ω_cτ_q)) is the Dingle factor and x = 2π²k_BT/(ħω_c) is the thermal parameter, proportional to m* at fixed field B and temperature T.

Two results of this model are taken as given. With all harmonics of the density of states kept, the first harmonic of the relative resistivity has amplitude 2q(1 + A₀)·x/sinh x, where A₀ = (1 + q²)/(1 − q²) is the non-oscillating part. At fixed field, this amplitude at T divided by that at 2T is r = cosh x.
-/

open Real

namespace ShubnikovDeHaasOscillationsFirstHarmonic

/-- For a Dingle factor q > 0 with q² ≠ 1, the disorder factor 2q(1 + A₀) of the first harmonic, with A₀ = (1 + q²)/(1 − q²), equals 4q/(1 − q²). -/
theorem first_harmonic_disorder_factor_closed_form (q : ℝ) (hq : 0 < q) (hne : 1 - q ^ 2 ≠ 0) :
    2 * q * (1 + (1 + q ^ 2) / (1 - q ^ 2)) = 4 * q / (1 - q ^ 2) := by
  field_simp
  ring

/-- For x > 0, the logarithmic sensitivity x·d(ln r)/dx of the amplitude ratio r = cosh x to the thermal parameter x equals x·tanh x. -/
theorem log_sensitivity_of_amplitude_ratio_eq_x_mul_tanh (x : ℝ) (hx : 0 < x) :
    x * deriv (fun x ↦ log (cosh x)) x = x * tanh x := by
  have hder : HasDerivAt (fun x ↦ log (cosh x)) _ x :=
    (hasDerivAt_id' _).cosh.log (by positivity)
  rw [hder.deriv]
  rw [Real.tanh_eq_sinh_div_cosh]
  field_simp

end ShubnikovDeHaasOscillationsFirstHarmonic
